import Mathlib

/-!
# Interstitial and vacancy supersaturations from two dopant markers

Two dopant markers, A and B, in annealed silicon see the same time-averaged interstitial and vacancy supersaturations. A marker's diffusion enhancement is linear in its interstitial fraction f, equalling the vacancy supersaturation at f=0 and the interstitial one at f=1. The fractions are fa, fb, with dd=fa−fb≠0. The measured enhancements are ea, eb, with independent Gaussian errors of standard deviations sa, sb. Fractions, enhancements and standard deviations are taken positive. Inverting the linear relations gives the interstitial and vacancy supersaturations XI and XV.

The pivot f0 and the fitted height ph are the inverse-variance-weighted means of the fractions and of the enhancements, respectively. A trial line p+q(f−f0) has height p at the pivot and slope q. The fitted slope is qh=(ea−eb)/dd. With Sg=sa²+sb², the variances of ph and qh are vp=sa²sb²/Sg and vq=Sg/dd².
-/

open Real

namespace InterstitialAndVacancySupersaturationsFromTwo

/-- For a trial line, χ², the sum of the two squared residuals each divided by its reading's variance, equals (p − ph)²/vp + (q − qh)²/vq: one square in the height at the pivot and one in the slope. -/
theorem chi_squared_splits_into_height_and_slope_squares (fa fb ea eb sa sb p q Sg f0 ph dd qh vp vq : ℝ) (hfa : 0 < fa) (hfb : 0 < fb)
    (hea : 0 < ea) (heb : 0 < eb) (hsa : 0 < sa) (hsb : 0 < sb) (hne : dd ≠ 0)
    (hne1 : dd ^ 2 ≠ 0) (hne2 : vq ≠ 0) (eSg : Sg = sa ^ 2 + sb ^ 2)
    (ef0 : f0 = (sb ^ 2 * fa + sa ^ 2 * fb) / Sg)
    (eph : ph = (sb ^ 2 * ea + sa ^ 2 * eb) / Sg) (edd : dd = fa - fb)
    (eqh : qh = (ea - eb) / dd) (evp : vp = sa ^ 2 * sb ^ 2 / Sg) (evq : vq = Sg / dd ^ 2) :
    (ea - p - q * (fa - f0)) ^ 2 / sa ^ 2 + (eb - p - q * (fb - f0)) ^ 2 / sb ^ 2 = (p - ph) ^ 2 / vp + (q - qh) ^ 2 / vq := by
  subst evq evp eqh edd eph ef0 eSg
  field_simp
  ring

/-- The height of the fitted line at interstitial fraction 1 equals the interstitial supersaturation XI obtained by inversion. -/
theorem fitted_line_at_one_eq_interstitial_supersaturation (fa fb ea eb sa sb dd XI Sg f0 ph qh : ℝ) (hfa : 0 < fa) (hfb : 0 < fb) (hea : 0 < ea)
    (heb : 0 < eb) (hsa : 0 < sa) (hsb : 0 < sb) (hne : dd ≠ 0) (edd : dd = fa - fb)
    (eXI : XI = ((1 - fb) * ea - (1 - fa) * eb) / dd) (eSg : Sg = sa ^ 2 + sb ^ 2)
    (ef0 : f0 = (sb ^ 2 * fa + sa ^ 2 * fb) / Sg)
    (eph : ph = (sb ^ 2 * ea + sa ^ 2 * eb) / Sg) (eqh : qh = (ea - eb) / dd) :
    ph + qh * (1 - f0) = XI := by
  subst eqh eph ef0 eSg eXI edd
  field_simp
  ring

/-- The height of the fitted line at interstitial fraction 0 equals the vacancy supersaturation XV obtained by inversion. -/
theorem fitted_line_at_zero_eq_vacancy_supersaturation (fa fb ea eb sa sb dd XV Sg f0 ph qh : ℝ) (hfa : 0 < fa) (hfb : 0 < fb) (hea : 0 < ea)
    (heb : 0 < eb) (hsa : 0 < sa) (hsb : 0 < sb) (hne : dd ≠ 0) (edd : dd = fa - fb)
    (eXV : XV = (fa * eb - fb * ea) / dd) (eSg : Sg = sa ^ 2 + sb ^ 2)
    (ef0 : f0 = (sb ^ 2 * fa + sa ^ 2 * fb) / Sg)
    (eph : ph = (sb ^ 2 * ea + sa ^ 2 * eb) / Sg) (eqh : qh = (ea - eb) / dd) :
    ph - qh * f0 = XV := by
  subst eqh eph ef0 eSg eXV edd
  field_simp
  ring

/-- At fixed readings and fixed fb, the derivative of the inferred vacancy supersaturation with respect to marker A's interstitial fraction fa is fb·(XI − XV)/dd. -/
theorem deriv_vacancy_supersaturation_wrt_fraction_a (fa fb ea eb dd XI XV : ℝ) (hfa : 0 < fa) (hfb : 0 < fb) (hea : 0 < ea) (heb : 0 < eb)
    (hne : dd ≠ 0) (hne1 : fa - fb ≠ 0) (edd : dd = fa - fb)
    (eXI : XI = ((1 - fb) * ea - (1 - fa) * eb) / dd) (eXV : XV = (fa * eb - fb * ea) / dd) :
    deriv (fun fa ↦ (fa * eb - fb * ea) / (fa - fb)) fa = fb * (XI - XV) / dd := by
  subst eXV eXI edd
  have hder : HasDerivAt (fun fa ↦ (fa * eb - fb * ea) / (fa - fb)) _ fa :=
    (((hasDerivAt_id' _).mul_const eb).sub_const (fb * ea)).fun_div ((hasDerivAt_id' _).sub_const fb) hne1
  rw [hder.deriv]
  field_simp
  ring

/-- At fixed readings and fixed fa, the derivative of the inferred vacancy supersaturation with respect to marker B's interstitial fraction fb is −fa·(XI − XV)/dd. -/
theorem deriv_vacancy_supersaturation_wrt_fraction_b (fa fb ea eb dd XI XV : ℝ) (hfa : 0 < fa) (hfb : 0 < fb) (hea : 0 < ea) (heb : 0 < eb)
    (hne : dd ≠ 0) (hne1 : fa - fb ≠ 0) (edd : dd = fa - fb)
    (eXI : XI = ((1 - fb) * ea - (1 - fa) * eb) / dd) (eXV : XV = (fa * eb - fb * ea) / dd) :
    deriv (fun fb ↦ (fa * eb - fb * ea) / (fa - fb)) fb = (-fa) * (XI - XV) / dd := by
  subst eXV eXI edd
  have hder : HasDerivAt (fun fb ↦ (fa * eb - fb * ea) / (fa - fb)) _ fb :=
    (((hasDerivAt_id' _).mul_const ea).const_sub (fa * eb)).fun_div ((hasDerivAt_id' _).const_sub fa) hne1
  rw [hder.deriv]
  field_simp
  ring

end InterstitialAndVacancySupersaturationsFromTwo
